import Mathlib

/-!
# Linear-to-parabolic growth of a porous immersion layer

A metal (valence vm) dissolves while a nobler metal (valence vn) deposits as a porous layer. Growth is limited by quasi-steady diffusion of the dissolved ions (diffusion coefficient DD, concentration cc at the base, zero in the bath) through the pores and a liquid film of thickness dd. Let pp = porosity/(pore length per unit depth)², VV the layer volume per mole deposited, pores included, and KK = vm·VV·DD·cc/vn. The layer thickness hh at time tt obeys hh²/(2·pp) + dd·hh = KK·tt. Keeping one left-hand term gives the linear law KK·tt/dd or the parabolic law √(2·pp·KK·tt). The reduced thickness xx = hh/(pp·dd) and reduced time th = tt/τ, with τ = pp·dd²/KK, satisfy xx + xx²/2 = th. Further, dl is a relative tolerance, lam a scale factor, and ph the fraction of the total diffusion resistance lying between the base and a given height.
-/

open Real

namespace LinearToParabolicGrowthOfA

/-- At positive times, the thickness hh = √(pp²·dd² + 2·pp·KK·tt) − pp·dd has the time derivative KK/(dd + hh/pp). -/
theorem explicit_thickness_satisfies_rate_equation (dd pp KK tt : ℝ) (hdd : 0 < dd) (hpp : 0 < pp) (hKK : 0 < KK) (htt : 0 < tt)
    (hne : dd + (√(pp ^ 2 * dd ^ 2 + 2 * pp * KK * tt) - pp * dd) / pp ≠ 0) :
    deriv (fun tt ↦ √(pp ^ 2 * dd ^ 2 + 2 * pp * KK * tt) - pp * dd) tt = KK / (dd + (√(pp ^ 2 * dd ^ 2 + 2 * pp * KK * tt) - pp * dd) / pp) := by
  have hder : HasDerivAt (fun tt ↦ √(pp ^ 2 * dd ^ 2 + 2 * pp * KK * tt) - pp * dd) _ tt :=
    ((((hasDerivAt_id' _).const_mul (2 * pp * KK)).const_add (pp ^ 2 * dd ^ 2)).sqrt (by positivity)).sub_const (pp * dd)
  rw [hder.deriv]
  field_simp
  ring

/-- The initial flux of dissolved ions, DD·cc/dd, times the time scale τ equals vn·pp·dd/(vm·VV). -/
theorem initial_flux_times_time_scale (dd pp DD cc vm vn VV : ℝ) (hdd : 0 < dd) (hpp : 0 < pp) (hDD : 0 < DD) (hcc : 0 < cc)
    (hvm : 0 < vm) (hvn : 0 < vn) (hVV : 0 < VV) :
    DD * cc / dd * pp * dd ^ 2 / (vm * VV / vn * DD * cc) = vn * pp * dd / (vm * VV) := by
  field_simp

/-- For the reduced thickness √(1 + 2·th) − 1, its ratio to the linear law th and the square of its ratio to the parabolic law √(2·th) add up to one. -/
theorem linear_ratio_plus_squared_parabolic_ratio_eq_one (th : ℝ) (hth : 0 < th) :
    (√(1 + 2 * th) - 1) / th + (√(1 + 2 * th) - 1) ^ 2 / (2 * th) = 1 := by
  grind

/-- The linear law, in reduced form th = xx + xx²/2, divided by the reduced thickness xx equals 1 + xx/2. -/
theorem linear_law_over_thickness (xx : ℝ) (hxx : 0 < xx) :
    (xx + xx ^ 2 / 2) / xx = 1 + xx / 2 := by
  field_simp

/-- In units of pp·dd, the parabolic law √(2·th) minus the thickness √(1 + 2·th) − 1 equals 1 − 1/(√(1 + 2·th) + √(2·th)). -/
theorem parabolic_law_minus_thickness (th : ℝ) (hth : 0 < th) :
    √(2 * th) - (√(1 + 2 * th) - 1) = 1 - 1 / (√(1 + 2 * th) + √(2 * th)) := by
  grind

/-- At xx = 2·dl, the ratio 1 + xx/2 of the linear law to the thickness equals 1 + dl. -/
theorem linear_law_ratio_at_tolerance_threshold (dl : ℝ) (hdl : 0 < dl) :
    1 + 2 * dl / 2 = 1 + dl := by
  ring

/-- At xx = 2/(dl·(2 + dl)), the squared ratio 1 + 2/xx of the parabolic law to the thickness equals (1 + dl)². -/
theorem parabolic_law_squared_ratio_at_tolerance_threshold (dl : ℝ) (hdl : 0 < dl) :
    1 + 2 / (2 / (dl * (2 + dl))) = (1 + dl) ^ 2 := by
  field_simp
  ring

/-- The expression (2 + xx)/(2·(1 + xx)) for the local growth exponent, the slope of ln hh against ln tt, equals 1/2 + 1/(2·(1 + xx)). -/
theorem growth_exponent_as_half_plus_correction (xx : ℝ) (hxx : 0 < xx) :
    (2 + xx) / (2 * (1 + xx)) = 1 / 2 + 1 / (2 * (1 + xx)) := by
  field_simp
  ring

/-- The left side of the growth law divided by KK·hh, which represents tt/hh, is a straight line in hh with intercept dd/KK and slope 1/(2·pp·KK). -/
theorem growth_law_straight_line_form (hh dd pp KK : ℝ) (hhh : 0 < hh) (hdd : 0 < dd) (hpp : 0 < pp) (hKK : 0 < KK) :
    (hh ^ 2 / (2 * pp) + dd * hh) / (KK * hh) = dd / KK + hh / (2 * pp * KK) := by
  field_simp
  ring

/-- The intercept dd/KK divided by twice the slope 1/(2·pp·KK) equals pp·dd, the crossover thickness at which pore and film resistances are equal. -/
theorem crossover_thickness_from_intercept_and_slope (dd pp KK : ℝ) (hdd : 0 < dd) (hpp : 0 < pp) (hKK : 0 < KK) :
    dd / KK / (2 / (2 * pp * KK)) = pp * dd := by
  field_simp

/-- The thickness at a given positive time is unchanged when dd and KK are multiplied by a positive factor lam and pp is divided by it. -/
theorem thickness_invariant_under_parameter_rescaling (dd pp KK tt lam : ℝ) (hdd : 0 < dd) (hpp : 0 < pp) (hKK : 0 < KK) (htt : 0 < tt)
    (hlam : 0 < lam) :
    √((pp / lam) ^ 2 * (lam * dd) ^ 2 + 2 * (pp / lam) * (lam * KK) * tt) - pp / lam * (lam * dd) = √(pp ^ 2 * dd ^ 2 + 2 * pp * KK * tt) - pp * dd := by
  field_simp

/-- For the two parts ph and 1 − ph of the total diffusion resistance, the sum of the reciprocals minus 4 equals (1 − 2·ph)²/(ph·(1 − ph)). -/
theorem reciprocal_resistance_fractions_sum_minus_four (ph : ℝ) (hph : 0 < ph) (hne : 1 - ph ≠ 0) (hne1 : ph * (1 - ph) ≠ 0) :
    1 / ph + 1 / (1 - ph) - 4 = (1 - 2 * ph) ^ 2 / (ph * (1 - ph)) := by
  field_simp
  ring

end LinearToParabolicGrowthOfA
